import Mathlib

/-!
# Electron and phonon heat flow in a metal film on sapphire

A metal film of thickness D lies on sapphire, with x running from the contact (x = 0) into the metal. A steady heat flux q flows toward the sapphire. Electrons and phonons follow Fourier's law with constant thermal conductivities a (electrons) and b (phonons), with sum K, and exchange heat with coupling cg per volume and kelvin. Electrons carry no heat across the contact, and both temperatures are equal at x = D. T0 is the conductivity-weighted mean of the two temperatures at x = 0, and √(a·b/(cg·(a + b))) is the exchange length.

The added resistance, for unit area, is the weighted mean temperature minus the phonon temperature at the contact, divided by q. Its leading term for D much smaller than the exchange length is thin.
-/

open Real

namespace ElectronAndPhononHeatFlowIn

/-- The electron temperature profile, a linear part plus a hyperbolic sine term, has zero slope at the contact. -/
theorem electron_temperature_slope_zero_at_contact (a b cg D q T0 : ℝ) (ha : 0 < a) (hb : 0 < b) (hcg : 0 < cg) (hD : 0 < D) (hq : 0 < q)
    (hT0 : 0 < T0) :
    deriv (fun x ↦ T0 + q * x / (a + b) + b * (q * √(a * b / (cg * (a + b))) / b * sinh ((D - x) / √(a * b / (cg * (a + b)))) / cosh (D / √(a * b / (cg * (a + b))))) / (a + b)) 0 = 0 := by
  have hder : HasDerivAt (fun x ↦ T0 + q * x / (a + b) + b * (q * √(a * b / (cg * (a + b))) / b * sinh ((D - x) / √(a * b / (cg * (a + b)))) / cosh (D / √(a * b / (cg * (a + b))))) / (a + b)) _ 0 :=
    ((((hasDerivAt_id' _).const_mul q).div_const (a + b)).const_add T0).fun_add (((((((hasDerivAt_id' _).const_sub D).div_const (√(a * b / (cg * (a + b))))).sinh.const_mul (q * √(a * b / (cg * (a + b))) / b)).div_const (cosh (D / √(a * b / (cg * (a + b)))))).const_mul b).div_const (a + b))
  rw [hder.deriv]
  field_simp
  ring

/-- For the corresponding phonon temperature profile, the phonon conductivity times the slope at the contact equals the total heat flux q. -/
theorem phonon_heat_flux_at_contact_eq_total (a b cg D q T0 : ℝ) (ha : 0 < a) (hb : 0 < b) (hcg : 0 < cg) (hD : 0 < D) (hq : 0 < q)
    (hT0 : 0 < T0) :
    b * deriv (fun x ↦ T0 + q * x / (a + b) - a * (q * √(a * b / (cg * (a + b))) / b * sinh ((D - x) / √(a * b / (cg * (a + b)))) / cosh (D / √(a * b / (cg * (a + b))))) / (a + b)) 0 = q := by
  have hder : HasDerivAt (fun x ↦ T0 + q * x / (a + b) - a * (q * √(a * b / (cg * (a + b))) / b * sinh ((D - x) / √(a * b / (cg * (a + b)))) / cosh (D / √(a * b / (cg * (a + b))))) / (a + b)) _ 0 :=
    ((((hasDerivAt_id' _).const_mul q).div_const (a + b)).const_add T0).fun_sub (((((((hasDerivAt_id' _).const_sub D).div_const (√(a * b / (cg * (a + b))))).sinh.const_mul (q * √(a * b / (cg * (a + b))) / b)).div_const (cosh (D / √(a * b / (cg * (a + b)))))).const_mul a).div_const (a + b))
  rw [hder.deriv]
  field_simp
  ring

/-- The resistance D/K of the film with both carriers conducting in parallel, plus the thin-film term of the added resistance, equals the resistance D/b of the film with phonons alone conducting. -/
theorem film_resistance_add_thin_term_eq_phonon_resistance (a b D K thin : ℝ) (ha : 0 < a) (hb : 0 < b) (hD : 0 < D) (eK : K = a + b)
    (ethin : thin = a * D / (b * K)) :
    D / K + thin = D / b := by
  subst ethin eK
  field_simp
  ring

end ElectronAndPhononHeatFlowIn
